import Mathlib

/-!
# Unconventional photon blockade in two coupled resonators: algebra of the antibunching condition

Two single-mode resonators with equal frequency and equal energy decay rate k exchange photons with hopping amplitude Jh. Mode 1 is weakly driven; d is the resonator frequency minus the drive frequency. Mode 2 has the Kerr term ħ·Us·a₂†a₂†a₂a₂. The rotating-wave approximation and independent zero-temperature Markovian baths are assumed.

Define Z = d − ik/2, Dd = Z² − Jh², Nn = 2Z²(Z + Us) + Jh²·Us and Qq = 2Z²(Z + Us) − Jh²(2Z + Us). At vanishing drive, mode 1 has g⁽²⁾(0) = |Dd·Nn/(Z²·Qq)|², which is zero exactly when Nn = 0. The real part of Nn is 2d³ − 3dk²/2 + Us(2d² − k²/2 + Jh²); its imaginary part vanishes at Us = (k²/4 − 3d²)/(2d).

All variables in the theorems are real, including Z, which physically is complex.
-/

open Real

namespace UnconventionalPhotonBlockadeInTwoCoupled

/-- For positive Jh, k and d, inserting Us = (k²/4 − 3d²)/(2d) into the real part of Nn and multiplying by 2d gives Jh²(k²/4 − 3d²) − 2(d² + k²/4)². -/
theorem real_part_of_blockade_condition_after_eliminating_kerr (Jh k d : ℝ) (hJh : 0 < Jh) (hk : 0 < k) (hd : 0 < d) :
    2 * d * (2 * d ^ 3 - 3 * d * k ^ 2 / 2 + (k ^ 2 / 4 - 3 * d ^ 2) / (2 * d) * (2 * d ^ 2 - k ^ 2 / 2 + Jh ^ 2)) = Jh ^ 2 * (k ^ 2 / 4 - 3 * d ^ 2) - 2 * (d ^ 2 + k ^ 2 / 4) ^ 2 := by
  field_simp
  ring

/-- For positive Jh, k and d, the difference of the two sides of the detuning condition 2(d² + k²/4)² = Jh²(k²/4 − 3d²) equals 2d⁴ + (3Jh² + k²)d² + k²(k² − 2Jh²)/8, a quadratic polynomial in d². -/
theorem blockade_condition_is_quadratic_in_detuning_squared (Jh k d : ℝ) (hJh : 0 < Jh) (hk : 0 < k) (hd : 0 < d) :
    2 * (d ^ 2 + k ^ 2 / 4) ^ 2 - Jh ^ 2 * (k ^ 2 / 4 - 3 * d ^ 2) = 2 * d ^ 4 + (3 * Jh ^ 2 + k ^ 2) * d ^ 2 + k ^ 2 * (k ^ 2 - 2 * Jh ^ 2) / 8 := by
  ring

/-- For positive real Z, Jh and Us and nonzero denominators, the pair-scattering expression for the normalised two-photon amplitude of mode 1, 1 − Us·Jh⁴/(Z²[2Z·Dd + Us(2Z² − Jh²)]), equals the expression Dd·Nn/(Z²·Qq) from the photon-number basis. -/
theorem pair_scattering_expression_eq_number_basis_expression (Z Jh Us Dd Nn Qq : ℝ) (hZ : 0 < Z) (hJh : 0 < Jh) (hUs : 0 < Us)
    (hne : Z ^ 2 * (2 * Z * Dd + Us * (2 * Z ^ 2 - Jh ^ 2)) ≠ 0) (hne1 : Z ^ 2 * Qq ≠ 0)
    (eDd : Dd = Z ^ 2 - Jh ^ 2) (eNn : Nn = 2 * Z ^ 2 * (Z + Us) + Jh ^ 2 * Us)
    (eQq : Qq = 2 * Z ^ 2 * (Z + Us) - Jh ^ 2 * (2 * Z + Us)) :
    1 - Us * Jh ^ 4 / (Z ^ 2 * (2 * Z * Dd + Us * (2 * Z ^ 2 - Jh ^ 2))) = Dd * Nn / (Z ^ 2 * Qq) := by
  subst eQq eNn eDd
  grind

end UnconventionalPhotonBlockadeInTwoCoupled
